import Mathlib

/-!
# Chlorine conservation and the silicon pressure over solid silicon

Solid silicon is in equilibrium with an ideal gas of H₂, HCl, SiCl₂, SiHCl₃ and SiCl₄. Temperature, hydrogen pressure and total chlorine are fixed. The partial pressures, all positive, are x for HCl, a2 for SiCl₂, a3 for SiHCl₃ and a4 for SiCl₄. The chlorine held by the silicon species, as a pressure of Cl atoms, is nn = 2·a2 + 3·a3 + 4·a4. The sum dd = x + 4·a2 + 9·a3 + 16·a4 weights each pressure with the square of the number of chlorine atoms in the molecule.

If the molar free energy of one silicon species with n chlorine atoms is changed, the first-order shift of the total pressure of the silicon species is the shift at constant HCl pressure times the factor (dd − n·nn)/dd. The theorems rewrite the numerator of this factor for two of the species.
-/

open Real

namespace ChlorineConservationAndTheSiliconPressure

/-- For SiCl₂ (n = 2), the numerator dd − 2·nn equals the HCl pressure plus three times the SiHCl₃ pressure plus eight times the SiCl₄ pressure. -/
theorem sicl2_factor_numerator_eq (x a2 a3 a4 dd nn : ℝ) (hx : 0 < x) (ha2 : 0 < a2) (ha3 : 0 < a3) (ha4 : 0 < a4)
    (edd : dd = x + 4 * a2 + 9 * a3 + 16 * a4) (enn : nn = 2 * a2 + 3 * a3 + 4 * a4) :
    dd - 2 * nn = x + 3 * a3 + 8 * a4 := by
  subst enn edd
  ring

/-- For SiCl₄ (n = 4), the numerator dd − 4·nn equals the HCl pressure minus four times the SiCl₂ pressure minus three times the SiHCl₃ pressure. -/
theorem sicl4_factor_numerator_eq (x a2 a3 a4 dd nn : ℝ) (hx : 0 < x) (ha2 : 0 < a2) (ha3 : 0 < a3) (ha4 : 0 < a4)
    (edd : dd = x + 4 * a2 + 9 * a3 + 16 * a4) (enn : nn = 2 * a2 + 3 * a3 + 4 * a4) :
    dd - 4 * nn = x - 4 * a2 - 3 * a3 := by
  subst enn edd
  ring

end ChlorineConservationAndTheSiliconPressure
